import Mathlib

/-!
# Saddle points with quadratic and quartic dispersion: steps for a kagome band

For the ordinary saddle k_x² − k_y² at energy 1, integrating the density of states over k_x leaves an integrand proportional to 1/√(1 + y²), where y is k_y.

The other theorems concern a kagome layer with one orbital per site and lattice constant a. The matrix element is −t between nearest neighbours and −s between opposite corners of a hexagon. Near the M point, x and y are now the wave-vector components q_x and q_y measured from M, with u = xa/2 and v = √3ya/4. The band that has energy −2s at M is expanded in u and v. Its u² coefficient is 4s − t²/(t + 2s), and its v² coefficient is 4t²/(t − 2s). At s = (√3 − 1)t/4 its leading form, measured from −2s, is A1·y² − B1·x⁴.
-/

open Real

namespace SaddlePointsWithQuadraticAndQuartic

/-- For positive y, the derivative of arsinh y with respect to y is 1/√(1 + y²), the form of the integrand for the ordinary saddle. -/
theorem deriv_arsinh_eq_saddle_integrand (y : ℝ) (hy : 0 < y) :
    deriv (fun y ↦ arsinh y) y = 1 / √(1 + y ^ 2) := by
  have hder : HasDerivAt (fun y ↦ arsinh y) _ y :=
    (hasDerivAt_id' _).arsinh
  rw [hder.deriv]
  ring

/-- At s = (√3 − 1)t/4, the two terms 4s and t²/(t + 2s) in the u² coefficient of the band are equal, so their difference vanishes. -/
theorem quadratic_coefficient_terms_cancel (t s : ℝ) (ht : 0 < t) (hne : t + 2 * s ≠ 0) (es : s = (√3 - 1) * t / 4) :
    4 * s = t ^ 2 / (t + 2 * s) := by
  subst es
  grind

/-- At s = (√3 − 1)t/4, the v² coefficient 4t²/(t − 2s) equals 4(3 + √3)t/3. -/
theorem curved_direction_coefficient_value (t s : ℝ) (ht : 0 < t) (hne : t - 2 * s ≠ 0) (es : s = (√3 - 1) * t / 4) :
    4 * t ^ 2 / (t - 2 * s) = 4 * (3 + √3) * t / 3 := by
  subst es
  grind

/-- With A1 = (3 + √3)ta²/4 and B1 = ta⁴/32, the form A1·y² − B1·x⁴ equals 4(3 + √3)t/3 · v² − t/2 · u⁴ for positive x and y. -/
theorem leading_band_in_wave_vector_components (x y t a A1 B1 : ℝ) (hx : 0 < x) (hy : 0 < y) (ht : 0 < t) (ha : 0 < a)
    (eA1 : A1 = (3 + √3) * t * a ^ 2 / 4) (eB1 : B1 = t * a ^ 4 / 32) :
    A1 * y ^ 2 - B1 * x ^ 4 = 4 * (3 + √3) / 3 * t * (√3 * y * a / 4) ^ 2 - t / 2 * (x * a / 2) ^ 4 := by
  subst eB1 eA1
  field_simp
  rw [Real.sq_sqrt (by positivity)]
  ring

end SaddlePointsWithQuadraticAndQuartic
